import Mathlib

/-!
# Flat-band voltage of a metal gate on oxidised silicon

A metal gate lies on an oxide of thickness t and permittivity epsox on silicon of permittivity epss. The only oxide charge is a fixed sheet charge Q per area at the silicon interface. The gate carries charge g per area, and q is the elementary charge. The energy pg is the effective work function of the gate (metal work function plus interface dipole shift), and ps is the work function of the silicon at flat band. The length lam is the decay length of the displacement in the silicon near flat band. The free energy per area is taken as g(pg − ps)/q + g²t/(2 epsox) + lam(g + Q)²/(2 epss), and its derivative with respect to g is the gate voltage. Flat band means g = −Q. The equivalent oxide thickness is teq = t epsr/epsox, where epsr is the permittivity of SiO₂. In the last theorem the sheet charge is Q + a1/teq, with constants Q and a1.
-/

open Real

namespace FlatBandVoltageOfAMetal

/-- The derivative of the free energy per area with respect to the gate charge is the sum of a work function term, an oxide term and a silicon term. -/
theorem deriv_free_energy_gate_charge (t Q q epsox epss lam g pg ps : ℝ) (ht : 0 < t) (hQ : 0 < Q) (hq : 0 < q)
    (hepsox : 0 < epsox) (hepss : 0 < epss) (hlam : 0 < lam) (hg : 0 < g) (hpg : 0 < pg)
    (hps : 0 < ps) :
    deriv (fun g ↦ g * (pg - ps) / q + g ^ 2 * t / (2 * epsox) + lam * (g + Q) ^ 2 / (2 * epss)) g = (pg - ps) / q + g * t / epsox + lam * (g + Q) / epss := by
  have hder : HasDerivAt (fun g ↦ g * (pg - ps) / q + g ^ 2 * t / (2 * epsox) + lam * (g + Q) ^ 2 / (2 * epss)) _ g :=
    ((((hasDerivAt_id' _).mul_const (pg - ps)).div_const q).fun_add ((((hasDerivAt_id' _).fun_pow 2).mul_const t).div_const (2 * epsox))).fun_add (((((hasDerivAt_id' _).add_const Q).fun_pow 2).const_mul lam).div_const (2 * epss))
  rw [hder.deriv]
  ring

/-- At the flat-band gate charge −Q, the derivative of the free energy per area is the work function difference divided by the elementary charge, minus Q t/epsox. -/
theorem deriv_free_energy_at_flat_band (t Q q epsox epss lam pg ps : ℝ) (ht : 0 < t) (hQ : 0 < Q) (hq : 0 < q)
    (hepsox : 0 < epsox) (hepss : 0 < epss) (hlam : 0 < lam) (hpg : 0 < pg) (hps : 0 < ps) :
    deriv (fun g ↦ g * (pg - ps) / q + g ^ 2 * t / (2 * epsox) + lam * (g + Q) ^ 2 / (2 * epss)) (-Q) = (pg - ps) / q - Q * t / epsox := by
  have hder : HasDerivAt (fun g ↦ g * (pg - ps) / q + g ^ 2 * t / (2 * epsox) + lam * (g + Q) ^ 2 / (2 * epss)) _ (-Q) :=
    ((((hasDerivAt_id' _).mul_const (pg - ps)).div_const q).fun_add ((((hasDerivAt_id' _).fun_pow 2).mul_const t).div_const (2 * epsox))).fun_add (((((hasDerivAt_id' _).add_const Q).fun_pow 2).const_mul lam).div_const (2 * epss))
  rw [hder.deriv]
  ring

/-- The fixed-charge term of the flat-band voltage, written with the physical thickness and permittivity of the oxide, equals the same term written with the equivalent oxide thickness and the permittivity of SiO₂. -/
theorem fixed_charge_term_eq_equivalent_thickness (Q epsox epsr teq : ℝ) (hQ : 0 < Q) (hepsox : 0 < epsox) (hepsr : 0 < epsr)
    (hteq : 0 < teq) :
    (-Q) * (epsox * teq / epsr) / epsox = (-Q) * teq / epsr := by
  field_simp

/-- If the sheet charge is a constant plus a part inversely proportional to the equivalent oxide thickness, its term in the flat-band voltage is the constant −a1/epsr plus a term proportional to that thickness. -/
theorem thickness_dependent_charge_term_eq_linear (Q epsr teq a1 : ℝ) (hQ : 0 < Q) (hepsr : 0 < epsr) (hteq : 0 < teq) (ha1 : 0 < a1) :
    (-(Q + a1 / teq)) * teq / epsr = (-a1) / epsr - Q * teq / epsr := by
  field_simp
  ring

end FlatBandVoltageOfAMetal
